import Mathlib

/-!
# First degeneracy correction to the drain current of a pMOS channel

Holes in a pMOS channel occupy one parabolic, isotropic, spin-degenerate subband of mass m. All states have the same transmission t in both directions, and reflection reverses only the velocity along the channel. The drain voltage of magnitude V enters through a = exp(−qV/(kT)).

At fixed areal charge Q at the barrier top, the drain current is expanded in the filling ν = Q/(qN), with N = mkT/(πħ²). Relative to the nondegenerate current I₀ it is I/I₀ = 1 + Cν + O(ν²), so C is the coefficient of the first correction due to Fermi–Dirac statistics. The symbol sq stands for √2 − 1.
-/

open Real

namespace FirstDegeneracyCorrectionToTheDrain

/-- The coefficient of ν in the relative current, as it comes from the expansion at fixed charge, equals the single fraction C with a numerator quadratic in a. -/
theorem first_order_coefficient_eq_single_fraction (t a sq C : ℝ) (ht : 0 < t) (ha : 0 < a) (hne : √2 * (2 - t + t * a) ^ 2 ≠ 0)
    (hne1 : 2 - t + t * a ≠ 0) (esq : sq = √2 - 1)
    (eC : C = (sq * t * a ^ 2 - 2 * a + sq * (2 - t)) / (√2 * (2 - t + t * a) ^ 2)) :
    ((2 - t + t * a ^ 2) / (2 - t + t * a) - (1 + a) / √2) / (2 - t + t * a) = C := by
  subst eC esq
  field_simp
  ring

/-- In saturation, where a = 0, the coefficient of ν equals (1 − 1/√2)/(2 − t). -/
theorem first_order_coefficient_in_saturation (t : ℝ) (ht : 0 < t) (hne : √2 * (2 - t + t * 0) ^ 2 ≠ 0) (hne1 : 2 - t ≠ 0) :
    ((√2 - 1) * t * 0 ^ 2 - 2 * 0 + (√2 - 1) * (2 - t)) / (√2 * (2 - t + t * 0) ^ 2) = (1 - 1 / √2) / (2 - t) := by
  grind

/-- At a = 1, the value for zero drain voltage, the coefficient of ν equals −(√2 − 1)/2, whatever the transmission. -/
theorem first_order_coefficient_at_zero_drain_voltage (t : ℝ) (ht : 0 < t) (hne : √2 * (2 - t + t * 1) ^ 2 ≠ 0) :
    ((√2 - 1) * t * 1 ^ 2 - 2 * 1 + (√2 - 1) * (2 - t)) / (√2 * (2 - t + t * 1) ^ 2) = (-(√2 - 1)) / 2 := by
  grind

end FirstDegeneracyCorrectionToTheDrain
